import Mathlib

/-!
# Dilatation and stresses in an elastic half-space under sinusoidal surface loads

A uniform, isotropic, linearly elastic solid fills the half-space z ≥ 0. Here z is the depth below the surface, x runs along the surface, and strains are small and plane (no displacement along y, no dependence on y). Two isothermal displacement fields with wavenumber q along x are considered. The normal load has surface stress s_zz = Pn·cos(qx) and no shear stress there; the tangential load has surface stress s_xz = St·sin(qx) and no normal stress there. Their dilatations ∂v_x/∂x + ∂v_z/∂z, with v the displacement, are ev (normal load) and eg (tangential load). lam and mu are the Lamé constants, nu is the Poisson ratio, and al is the linear thermal expansion coefficient. A temperature rise T contributes −gam·T to each normal stress, with gam = (3·lam + 2·mu)·al.
-/

open Real

namespace DilatationAndStressesInAnElastic

/-- The displacement field of the normal load has the dilatation Pn(1 − 2ν)/μ · e^(−qz) cos(qx). -/
theorem normal_load_dilatation (x z q lam mu Pn ev nu : ℝ) (hx : 0 < x) (hz : 0 < z) (hq : 0 < q) (hlam : 0 < lam)
    (hmu : 0 < mu) (hPn : 0 < Pn)
    (eev : ev = deriv (fun x ↦ Pn / (2 * mu * q) * (1 - 2 * (lam / (2 * (lam + mu))) - q * z) * exp ((-q) * z) * sin (q * x)) x + deriv (fun z ↦ (-Pn) / (2 * mu * q) * (2 - 2 * (lam / (2 * (lam + mu))) + q * z) * exp ((-q) * z) * cos (q * x)) z)
    (enu : nu = lam / (2 * (lam + mu))) :
    ev = Pn * (1 - 2 * nu) / mu * exp ((-q) * z) * cos (q * x) := by
  subst enu eev
  have hder1 : HasDerivAt (fun x ↦ Pn / (2 * mu * q) * (1 - 2 * (lam / (2 * (lam + mu))) - q * z) * exp ((-q) * z) * sin (q * x)) _ x :=
    ((hasDerivAt_id' _).const_mul q).sin.const_mul (Pn / (2 * mu * q) * (1 - 2 * (lam / (2 * (lam + mu))) - q * z) * exp ((-q) * z))
  have hder2 : HasDerivAt (fun z ↦ (-Pn) / (2 * mu * q) * (2 - 2 * (lam / (2 * (lam + mu))) + q * z) * exp ((-q) * z) * cos (q * x)) _ z :=
    (((((hasDerivAt_id' _).const_mul q).const_add (2 - 2 * (lam / (2 * (lam + mu))))).const_mul ((-Pn) / (2 * mu * q))).fun_mul ((hasDerivAt_id' _).const_mul (-q)).exp).mul_const (cos (q * x))
  rw [hder1.deriv, hder2.deriv]
  field_simp
  ring

/-- In the normal load, the normal stress along x is s_xx = Pn(1 − qz) e^(−qz) cos(qx). -/
theorem normal_load_stress_xx (x z q lam mu Pn ev : ℝ) (hx : 0 < x) (hz : 0 < z) (hq : 0 < q) (hlam : 0 < lam)
    (hmu : 0 < mu) (hPn : 0 < Pn)
    (eev : ev = deriv (fun x ↦ Pn / (2 * mu * q) * (1 - 2 * (lam / (2 * (lam + mu))) - q * z) * exp ((-q) * z) * sin (q * x)) x + deriv (fun z ↦ (-Pn) / (2 * mu * q) * (2 - 2 * (lam / (2 * (lam + mu))) + q * z) * exp ((-q) * z) * cos (q * x)) z) :
    lam * ev + 2 * mu * deriv (fun x ↦ Pn / (2 * mu * q) * (1 - 2 * (lam / (2 * (lam + mu))) - q * z) * exp ((-q) * z) * sin (q * x)) x = Pn * (1 - q * z) * exp ((-q) * z) * cos (q * x) := by
  subst eev
  have hder1 : HasDerivAt (fun x ↦ Pn / (2 * mu * q) * (1 - 2 * (lam / (2 * (lam + mu))) - q * z) * exp ((-q) * z) * sin (q * x)) _ x :=
    ((hasDerivAt_id' _).const_mul q).sin.const_mul (Pn / (2 * mu * q) * (1 - 2 * (lam / (2 * (lam + mu))) - q * z) * exp ((-q) * z))
  have hder2 : HasDerivAt (fun z ↦ (-Pn) / (2 * mu * q) * (2 - 2 * (lam / (2 * (lam + mu))) + q * z) * exp ((-q) * z) * cos (q * x)) _ z :=
    (((((hasDerivAt_id' _).const_mul q).const_add (2 - 2 * (lam / (2 * (lam + mu))))).const_mul ((-Pn) / (2 * mu * q))).fun_mul ((hasDerivAt_id' _).const_mul (-q)).exp).mul_const (cos (q * x))
  rw [hder1.deriv, hder2.deriv]
  field_simp
  ring

/-- In the normal load, the normal stress along z is s_zz = Pn(1 + qz) e^(−qz) cos(qx). -/
theorem normal_load_stress_zz (x z q lam mu Pn ev : ℝ) (hx : 0 < x) (hz : 0 < z) (hq : 0 < q) (hlam : 0 < lam)
    (hmu : 0 < mu) (hPn : 0 < Pn)
    (eev : ev = deriv (fun x ↦ Pn / (2 * mu * q) * (1 - 2 * (lam / (2 * (lam + mu))) - q * z) * exp ((-q) * z) * sin (q * x)) x + deriv (fun z ↦ (-Pn) / (2 * mu * q) * (2 - 2 * (lam / (2 * (lam + mu))) + q * z) * exp ((-q) * z) * cos (q * x)) z) :
    lam * ev + 2 * mu * deriv (fun z ↦ (-Pn) / (2 * mu * q) * (2 - 2 * (lam / (2 * (lam + mu))) + q * z) * exp ((-q) * z) * cos (q * x)) z = Pn * (1 + q * z) * exp ((-q) * z) * cos (q * x) := by
  subst eev
  have hder1 : HasDerivAt (fun x ↦ Pn / (2 * mu * q) * (1 - 2 * (lam / (2 * (lam + mu))) - q * z) * exp ((-q) * z) * sin (q * x)) _ x :=
    ((hasDerivAt_id' _).const_mul q).sin.const_mul (Pn / (2 * mu * q) * (1 - 2 * (lam / (2 * (lam + mu))) - q * z) * exp ((-q) * z))
  have hder2 : HasDerivAt (fun z ↦ (-Pn) / (2 * mu * q) * (2 - 2 * (lam / (2 * (lam + mu))) + q * z) * exp ((-q) * z) * cos (q * x)) _ z :=
    (((((hasDerivAt_id' _).const_mul q).const_add (2 - 2 * (lam / (2 * (lam + mu))))).const_mul ((-Pn) / (2 * mu * q))).fun_mul ((hasDerivAt_id' _).const_mul (-q)).exp).mul_const (cos (q * x))
  rw [hder1.deriv, hder2.deriv]
  field_simp
  ring

/-- In the normal load, the shear stress is s_xz = Pn·qz · e^(−qz) sin(qx). -/
theorem normal_load_shear_stress_xz (x z q lam mu Pn : ℝ) (hx : 0 < x) (hz : 0 < z) (hq : 0 < q) (hlam : 0 < lam)
    (hmu : 0 < mu) (hPn : 0 < Pn) :
    mu * (deriv (fun z ↦ Pn / (2 * mu * q) * (1 - 2 * (lam / (2 * (lam + mu))) - q * z) * exp ((-q) * z) * sin (q * x)) z + deriv (fun x ↦ (-Pn) / (2 * mu * q) * (2 - 2 * (lam / (2 * (lam + mu))) + q * z) * exp ((-q) * z) * cos (q * x)) x) = Pn * q * z * exp ((-q) * z) * sin (q * x) := by
  have hder1 : HasDerivAt (fun z ↦ Pn / (2 * mu * q) * (1 - 2 * (lam / (2 * (lam + mu))) - q * z) * exp ((-q) * z) * sin (q * x)) _ z :=
    (((((hasDerivAt_id' _).const_mul q).const_sub (1 - 2 * (lam / (2 * (lam + mu))))).const_mul (Pn / (2 * mu * q))).fun_mul ((hasDerivAt_id' _).const_mul (-q)).exp).mul_const (sin (q * x))
  have hder2 : HasDerivAt (fun x ↦ (-Pn) / (2 * mu * q) * (2 - 2 * (lam / (2 * (lam + mu))) + q * z) * exp ((-q) * z) * cos (q * x)) _ x :=
    ((hasDerivAt_id' _).const_mul q).cos.const_mul ((-Pn) / (2 * mu * q) * (2 - 2 * (lam / (2 * (lam + mu))) + q * z) * exp ((-q) * z))
  rw [hder1.deriv, hder2.deriv]
  field_simp
  ring

/-- The displacement field of the tangential load has the dilatation −St(1 − 2ν)/μ · e^(−qz) cos(qx). -/
theorem tangential_load_dilatation (x z q lam mu St eg nu : ℝ) (hx : 0 < x) (hz : 0 < z) (hq : 0 < q) (hlam : 0 < lam)
    (hmu : 0 < mu) (hSt : 0 < St)
    (eeg : eg = deriv (fun x ↦ St / (2 * mu * q) * ((-2) + 2 * (lam / (2 * (lam + mu))) + q * z) * exp ((-q) * z) * sin (q * x)) x + deriv (fun z ↦ St / (2 * mu * q) * (1 - 2 * (lam / (2 * (lam + mu))) + q * z) * exp ((-q) * z) * cos (q * x)) z)
    (enu : nu = lam / (2 * (lam + mu))) :
    eg = (-St) * (1 - 2 * nu) / mu * exp ((-q) * z) * cos (q * x) := by
  subst enu eeg
  have hder1 : HasDerivAt (fun x ↦ St / (2 * mu * q) * ((-2) + 2 * (lam / (2 * (lam + mu))) + q * z) * exp ((-q) * z) * sin (q * x)) _ x :=
    ((hasDerivAt_id' _).const_mul q).sin.const_mul (St / (2 * mu * q) * ((-2) + 2 * (lam / (2 * (lam + mu))) + q * z) * exp ((-q) * z))
  have hder2 : HasDerivAt (fun z ↦ St / (2 * mu * q) * (1 - 2 * (lam / (2 * (lam + mu))) + q * z) * exp ((-q) * z) * cos (q * x)) _ z :=
    (((((hasDerivAt_id' _).const_mul q).const_add (1 - 2 * (lam / (2 * (lam + mu))))).const_mul (St / (2 * mu * q))).fun_mul ((hasDerivAt_id' _).const_mul (-q)).exp).mul_const (cos (q * x))
  rw [hder1.deriv, hder2.deriv]
  field_simp
  ring

/-- In the tangential load, the normal stress along x is s_xx = St(−2 + qz) e^(−qz) cos(qx). -/
theorem tangential_load_stress_xx (x z q lam mu St eg : ℝ) (hx : 0 < x) (hz : 0 < z) (hq : 0 < q) (hlam : 0 < lam)
    (hmu : 0 < mu) (hSt : 0 < St)
    (eeg : eg = deriv (fun x ↦ St / (2 * mu * q) * ((-2) + 2 * (lam / (2 * (lam + mu))) + q * z) * exp ((-q) * z) * sin (q * x)) x + deriv (fun z ↦ St / (2 * mu * q) * (1 - 2 * (lam / (2 * (lam + mu))) + q * z) * exp ((-q) * z) * cos (q * x)) z) :
    lam * eg + 2 * mu * deriv (fun x ↦ St / (2 * mu * q) * ((-2) + 2 * (lam / (2 * (lam + mu))) + q * z) * exp ((-q) * z) * sin (q * x)) x = St * ((-2) + q * z) * exp ((-q) * z) * cos (q * x) := by
  subst eeg
  have hder1 : HasDerivAt (fun x ↦ St / (2 * mu * q) * ((-2) + 2 * (lam / (2 * (lam + mu))) + q * z) * exp ((-q) * z) * sin (q * x)) _ x :=
    ((hasDerivAt_id' _).const_mul q).sin.const_mul (St / (2 * mu * q) * ((-2) + 2 * (lam / (2 * (lam + mu))) + q * z) * exp ((-q) * z))
  have hder2 : HasDerivAt (fun z ↦ St / (2 * mu * q) * (1 - 2 * (lam / (2 * (lam + mu))) + q * z) * exp ((-q) * z) * cos (q * x)) _ z :=
    (((((hasDerivAt_id' _).const_mul q).const_add (1 - 2 * (lam / (2 * (lam + mu))))).const_mul (St / (2 * mu * q))).fun_mul ((hasDerivAt_id' _).const_mul (-q)).exp).mul_const (cos (q * x))
  rw [hder1.deriv, hder2.deriv]
  field_simp
  ring

/-- In the tangential load, the normal stress along z is s_zz = −St·qz · e^(−qz) cos(qx). -/
theorem tangential_load_stress_zz (x z q lam mu St eg : ℝ) (hx : 0 < x) (hz : 0 < z) (hq : 0 < q) (hlam : 0 < lam)
    (hmu : 0 < mu) (hSt : 0 < St)
    (eeg : eg = deriv (fun x ↦ St / (2 * mu * q) * ((-2) + 2 * (lam / (2 * (lam + mu))) + q * z) * exp ((-q) * z) * sin (q * x)) x + deriv (fun z ↦ St / (2 * mu * q) * (1 - 2 * (lam / (2 * (lam + mu))) + q * z) * exp ((-q) * z) * cos (q * x)) z) :
    lam * eg + 2 * mu * deriv (fun z ↦ St / (2 * mu * q) * (1 - 2 * (lam / (2 * (lam + mu))) + q * z) * exp ((-q) * z) * cos (q * x)) z = (-St) * q * z * exp ((-q) * z) * cos (q * x) := by
  subst eeg
  have hder1 : HasDerivAt (fun x ↦ St / (2 * mu * q) * ((-2) + 2 * (lam / (2 * (lam + mu))) + q * z) * exp ((-q) * z) * sin (q * x)) _ x :=
    ((hasDerivAt_id' _).const_mul q).sin.const_mul (St / (2 * mu * q) * ((-2) + 2 * (lam / (2 * (lam + mu))) + q * z) * exp ((-q) * z))
  have hder2 : HasDerivAt (fun z ↦ St / (2 * mu * q) * (1 - 2 * (lam / (2 * (lam + mu))) + q * z) * exp ((-q) * z) * cos (q * x)) _ z :=
    (((((hasDerivAt_id' _).const_mul q).const_add (1 - 2 * (lam / (2 * (lam + mu))))).const_mul (St / (2 * mu * q))).fun_mul ((hasDerivAt_id' _).const_mul (-q)).exp).mul_const (cos (q * x))
  rw [hder1.deriv, hder2.deriv]
  field_simp
  ring

/-- In the tangential load, the shear stress is s_xz = St(1 − qz) e^(−qz) sin(qx). -/
theorem tangential_load_shear_stress_xz (x z q lam mu St : ℝ) (hx : 0 < x) (hz : 0 < z) (hq : 0 < q) (hlam : 0 < lam)
    (hmu : 0 < mu) (hSt : 0 < St) :
    mu * (deriv (fun z ↦ St / (2 * mu * q) * ((-2) + 2 * (lam / (2 * (lam + mu))) + q * z) * exp ((-q) * z) * sin (q * x)) z + deriv (fun x ↦ St / (2 * mu * q) * (1 - 2 * (lam / (2 * (lam + mu))) + q * z) * exp ((-q) * z) * cos (q * x)) x) = St * (1 - q * z) * exp ((-q) * z) * sin (q * x) := by
  have hder1 : HasDerivAt (fun z ↦ St / (2 * mu * q) * ((-2) + 2 * (lam / (2 * (lam + mu))) + q * z) * exp ((-q) * z) * sin (q * x)) _ z :=
    (((((hasDerivAt_id' _).const_mul q).const_add ((-2) + 2 * (lam / (2 * (lam + mu))))).const_mul (St / (2 * mu * q))).fun_mul ((hasDerivAt_id' _).const_mul (-q)).exp).mul_const (sin (q * x))
  have hder2 : HasDerivAt (fun x ↦ St / (2 * mu * q) * (1 - 2 * (lam / (2 * (lam + mu))) + q * z) * exp ((-q) * z) * cos (q * x)) _ x :=
    ((hasDerivAt_id' _).const_mul q).cos.const_mul (St / (2 * mu * q) * (1 - 2 * (lam / (2 * (lam + mu))) + q * z) * exp ((-q) * z))
  rw [hder1.deriv, hder2.deriv]
  field_simp
  ring

/-- The thermal stress coefficient γ, multiplied by (1 − 2ν)/μ, equals 2(1 + ν) times the linear expansion coefficient. -/
theorem thermal_stress_coefficient_in_terms_of_poisson_ratio (lam mu al gam nu : ℝ) (hlam : 0 < lam) (hmu : 0 < mu) (hal : 0 < al)
    (egam : gam = (3 * lam + 2 * mu) * al) (enu : nu = lam / (2 * (lam + mu))) :
    gam * (1 - 2 * nu) / mu = 2 * (1 + nu) * al := by
  subst enu egam
  field_simp
  ring

end DilatationAndStressesInAnElastic
